# Augmented-wave reconstruction for operators that commute with the sphere projections and smooth waves fully expanded in the spheres

## Does exchanging partial waves restore the matrix element near a nucleus?

Take one sphere around a nucleus, with orthogonal projection P onto the functions living inside it, one smooth partial wave g and one all-electron partial wave f. Suppose that a smooth wave u equals c g inside the sphere, so Pu = c Pg, and put v = u + c(f − g). Then Pv = c Pf, and an operator O = POP, which sees only the inside, gives

⟨v, Ov⟩ = |c|² ⟨f, Of⟩ and ⟨u, Ou⟩ = |c|² ⟨g, Og⟩.

So the value for v is the value for u plus |c|²(⟨f, Of⟩ − ⟨g, Og⟩). Hyperfine couplings depend strongly on the spin density close to the nucleus, where a smooth orbital has the wrong shape, so I care about this correction. Does it survive with several partial waves, several spheres, and a dipolar operator whose tail reaches outside them? I would like a rigorous derivation, checked by machine in Lean 4.

## What the operator sees of the smooth wave

Yes, provided that the spheres do not overlap, the smooth and all-electron partial waves differ only inside their sphere, the smooth wave is fully expanded inside each sphere, and the operator commutes with the sphere projections.

### One sphere, many partial waves

Let c_i be the coefficients, and write F = Σ_i c_i f_i, G = Σ_i c_i g_i, d = F − G and v = u + d. The part of u that the expansion misses is r = u − G. Since v = r + F and u = r + G, expanding both forms and subtracting gives, for any linear O,

⟨v, Ov⟩ = ⟨u, Ou⟩ + ⟨F, OF⟩ − ⟨G, OG⟩ + ⟨r, Od⟩ + ⟨d, Or⟩.

The last two terms are the exact defect of the reconstruction. If Pu = PG, then Pr = 0. For O = POP this gives Or = 0 and ⟨r, Od⟩ = ⟨Pr, OPd⟩ = 0, so the defect vanishes. Writing out F and G,

⟨v, Ov⟩ = ⟨u, Ou⟩ + Σ_ij conj(c_i) c_j (⟨f_i, Of_j⟩ − ⟨g_i, Og_j⟩).

Moreover Pv = PF, so ⟨v, Ov⟩ = ⟨F, OF⟩: for a localized operator the smooth terms cancel and only all-electron partial waves remain.

### Several spheres and an operator with a tail

Let the spheres R have mutually orthogonal projections P_R, and let O commute with each of them. Take two smooth waves u and u′ with coefficients c_Ri and c′_Ri. Define F_R, G_R and d_R = F_R − G_R as before, with primes for the second wave, and assume P_R u = P_R G_R, P_R u′ = P_R G′_R, and that each f_Ri − g_Ri lies inside sphere R. With v = u + Σ_R d_R and v′ = u′ + Σ_R d′_R,

⟨v, Ov′⟩ = ⟨u, Ou′⟩ + Σ_R [⟨u, Od′_R⟩ + ⟨d_R, Ou′⟩ + Σ_S ⟨d_R, Od′_S⟩].

For S ≠ R the two-centre term vanishes:

⟨d_R, Od′_S⟩ = ⟨P_R d_R, O P_S d′_S⟩ = ⟨d_R, O P_R P_S d′_S⟩ = 0.

The other terms can be moved into the sphere:

⟨u, Od′_R⟩ = ⟨P_R u, Od′_R⟩ = ⟨P_R G_R, Od′_R⟩ = ⟨G_R, Od′_R⟩,

⟨d_R, Ou′⟩ = ⟨d_R, O P_R u′⟩ = ⟨d_R, O P_R G′_R⟩.

Adding ⟨d_R, Od′_R⟩ and using P_R d′_R = d′_R, the bracket becomes

⟨F_R, O P_R F′_R⟩ − ⟨G_R, O P_R G′_R⟩.

The smooth term ⟨u, Ou′⟩ now in general keeps a contribution from outside the spheres.

For a tensor, take nine operators T_ab, orbitals n with real spin weights s_n, and coefficients c_nRi. Summing over n collects the coefficients into the on-site spin-density matrix

ρ_R,ij = Σ_n s_n conj(c_nRi) c_nRj,

which multiplies ⟨f_Ri, T_ab P_R f_Rj⟩ − ⟨g_Ri, T_ab P_R g_Rj⟩.

### How the Lean statements read

`V` is a complex inner-product space of any dimension, and `inner ℂ x y` is conjugate-linear in `x`. The finite types `κ`, `ι` and `ν` label spheres, partial waves and orbitals. `expand c f` is F, `reconstruct` builds v, and `correction` is the double sum.

`localized_reconstruction` is the one-sphere formula. Besides Pu = PG, it asks only that `P` be symmetric and that O = POP; idempotence is not needed. `localized_all_electron` gives the version without smooth terms.

`matrix_element_reconstruction` is the many-sphere formula. Its hypotheses stand for the following physics:

- `IsAugmentation P` says that the `P R` are orthogonal projections and that the spheres do not overlap.
- `hO` says that O commutes with them, as multiplication by a function of position does. The kinetic energy does not qualify for sharp spheres.
- `hfg` says that smooth and all-electron partial waves coincide outside their sphere.
- `hu` and `hu'` say that the partial waves represent the smooth waves completely inside each sphere. A truncated basis in general achieves this only approximately.

`hyperfine_reconstruction` is the tensor formula, entry by entry. The weight `s n` stands for occupation times spin sign. Physical prefactors must be absorbed into `T`, which also fixes the nucleus being probed; every sphere, not just the one around that nucleus, can contribute to its tensor.

The result bears on projector augmented-wave calculations of hyperfine tensors, for one-electron orbitals with finitely many partial waves. The coefficients are given, not computed from projector functions, and relaxation of the core is absent. Each operator is a linear map defined on all of `V`, so a point-nucleus delta function or an unbounded 1/r³ kernel on the full space of square-integrable functions has to be regularised first.

```lean
import Mathlib

open scoped ComplexConjugate

namespace AugmentedWaveHyperfine

noncomputable section

variable {V ι κ ν : Type*} [NormedAddCommGroup V] [InnerProductSpace ℂ V]
  [Fintype ι] [Fintype κ] [Fintype ν]

/-- The superposition of partial waves `f i` with coefficients `c i`. -/
def expand (c : ι → ℂ) (f : ι → V) : V := ∑ i, c i • f i

/-- The one-centre correction to a matrix element of `A`: all-electron partial waves `f`
minus smooth partial waves `g`, weighted by the expansion coefficients. -/
def correction (A : V →ₗ[ℂ] V) (c c' : ι → ℂ) (f g : ι → V) : ℂ :=
  ∑ i, ∑ j, conj (c i) * c' j * (inner ℂ (f i) (A (f j)) - inner ℂ (g i) (A (g j)))

/-- The wave rebuilt from the smooth wave `u` by exchanging smooth for all-electron
partial waves at every site. -/
def reconstruct (c : κ → ι → ℂ) (f g : κ → ι → V) (u : V) : V :=
  u + ∑ R, expand (c R) (fun i => f R i - g R i)

/-- Orthogonal projections onto the augmentation spheres of the sites, with different
spheres mutually orthogonal. -/
structure IsAugmentation (P : κ → V →ₗ[ℂ] V) : Prop where
  idem : ∀ R x, P R (P R x) = P R x
  symmetric : ∀ R x y, inner ℂ (P R x) y = inner ℂ x (P R y)
  disjoint : ∀ R S, R ≠ S → ∀ x, P R (P S x) = 0

/-- A matrix element between two superpositions is the double sum of partial-wave
matrix elements. -/
theorem inner_expand (A : V →ₗ[ℂ] V) (c c' : ι → ℂ) (f : ι → V) :
    inner ℂ (expand c f) (A (expand c' f)) =
      ∑ i, ∑ j, conj (c i) * c' j * inner ℂ (f i) (A (f j)) := by
  unfold expand
  rw [sum_inner]
  refine Finset.sum_congr rfl fun i _ => ?_
  rw [map_sum, inner_sum]
  refine Finset.sum_congr rfl fun j _ => ?_
  rw [map_smul, inner_smul_left, inner_smul_right]
  ring

/-- The one-centre correction is the difference of the matrix elements of the two
superpositions. -/
theorem correction_eq (A : V →ₗ[ℂ] V) (c c' : ι → ℂ) (f g : ι → V) :
    correction A c c' f g = inner ℂ (expand c f) (A (expand c' f)) -
      inner ℂ (expand c g) (A (expand c' g)) := by
  rw [inner_expand, inner_expand]
  simp only [correction, mul_sub, Finset.sum_sub_distrib]

private theorem expand_split (c : ι → ℂ) (f g : ι → V) :
    expand c f = expand c g + expand c (fun i => f i - g i) := by
  simp only [expand, smul_sub, Finset.sum_sub_distrib]
  abel

/-- For any operator and any coefficients, the reconstruction formula misses exactly two
cross terms between the unexpanded remainder `u - ∑ c g` and the added wave. -/
theorem reconstruction_defect (O : V →ₗ[ℂ] V) (c : ι → ℂ) (f g : ι → V) (u : V) :
    inner ℂ (u + expand c (fun i => f i - g i)) (O (u + expand c (fun i => f i - g i))) =
      inner ℂ u (O u) + correction O c c f g +
        (inner ℂ (u - expand c g) (O (expand c (fun i => f i - g i))) +
          inner ℂ (expand c (fun i => f i - g i)) (O (u - expand c g))) := by
  rw [correction_eq, expand_split c f g]
  simp only [map_add, map_sub, inner_add_left, inner_add_right, inner_sub_left,
    inner_sub_right]
  ring

/-- Reconstruction for a localized operator `O = P O P` with `P` symmetric: if `P u` equals `P`
applied to the expansion `∑ c g`, the diagonal matrix element of `O` in the reconstructed wave is
the one in `u` plus the one-centre correction. -/
theorem localized_reconstruction (P O : V →ₗ[ℂ] V)
    (hP : ∀ x y, inner ℂ (P x) y = inner ℂ x (P y)) (hO : ∀ x, O x = P (O (P x)))
    (c : ι → ℂ) (f g : ι → V) (u : V) (hu : P u = P (expand c g)) :
    inner ℂ (u + expand c (fun i => f i - g i)) (O (u + expand c (fun i => f i - g i))) =
      inner ℂ u (O u) + correction O c c f g := by
  -- the remainder is invisible to P, hence to O on either side
  have h0 : P (u - expand c g) = 0 := by rw [map_sub, hu, sub_self]
  have h1 : O (u - expand c g) = 0 := by rw [hO, h0, map_zero, map_zero]
  have h2 : inner ℂ (u - expand c g) (O (expand c (fun i => f i - g i))) = 0 := by
    rw [hO, ← hP, h0, inner_zero_left]
  rw [reconstruction_defect, h1, h2, inner_zero_right, add_zero, add_zero]

/-- For a localized operator `O = P O P` with `P` symmetric, if `P u` equals `P` applied to the
expansion `∑ c g`, the diagonal matrix element of `O` in the reconstructed wave is given by the
coefficients and the all-electron partial waves alone. -/
theorem localized_all_electron (P O : V →ₗ[ℂ] V)
    (hP : ∀ x y, inner ℂ (P x) y = inner ℂ x (P y)) (hO : ∀ x, O x = P (O (P x)))
    (c : ι → ℂ) (f g : ι → V) (u : V) (hu : P u = P (expand c g)) :
    inner ℂ (u + expand c (fun i => f i - g i)) (O (u + expand c (fun i => f i - g i))) =
      ∑ i, ∑ j, conj (c i) * c j * inner ℂ (f i) (O (f j)) := by
  have hv : P (u + expand c (fun i => f i - g i)) = P (expand c f) := by
    rw [expand_split c f g, map_add, map_add, hu]
  refine Eq.trans ?_ (inner_expand O c c f)
  rw [hO (u + _), ← hP, hv, hP, ← hO]

private theorem one_center (P O : V →ₗ[ℂ] V)
    (hs : ∀ x y, inner ℂ (P x) y = inner ℂ x (P y)) (hO : ∀ x, O (P x) = P (O x))
    {u u' G G' d d' : V} (hd : P d = d) (hd' : P d' = d')
    (hu : P u = P G) (hu' : P u' = P G') :
    inner ℂ u (O d') + (inner ℂ d (O u') + inner ℂ d (O d')) =
      inner ℂ (G + d) (O (P (G' + d'))) - inner ℂ G (O (P G')) := by
  have h1 : inner ℂ u (O d') = inner ℂ G (O d') := by
    have e : O d' = P (O d') := by rw [← hO, hd']
    rw [e, ← hs, ← hs, hu]
  have h2 : inner ℂ d (O u') = inner ℂ d (O (P G')) := by
    rw [← hu', hO, ← hs, hd]
  rw [h1, h2]
  simp only [map_add, hd', inner_add_left, inner_add_right]
  ring

omit [Fintype κ] in
private theorem fixed {P : κ → V →ₗ[ℂ] V} (hP : IsAugmentation P) (R : κ) {f g : ι → V}
    (h : ∀ i, f i - g i ∈ LinearMap.range (P R)) (c : ι → ℂ) :
    P R (expand c (fun i => f i - g i)) = expand c (fun i => f i - g i) := by
  have hm : expand c (fun i => f i - g i) ∈ LinearMap.range (P R) :=
    Submodule.sum_mem _ fun i _ => Submodule.smul_mem _ _ (h i)
  obtain ⟨x, hx⟩ := hm
  rw [← hx, hP.idem]

/-- Augmented-wave reconstruction for many sites: if `O` commutes with the sphere projections,
partial waves differ only inside their sphere, and the smooth waves are fully expanded there,
then a matrix element is the smooth one plus a sum of one-centre corrections. -/
theorem matrix_element_reconstruction {P : κ → V →ₗ[ℂ] V} (hP : IsAugmentation P)
    (O : V →ₗ[ℂ] V) (hO : ∀ R x, O (P R x) = P R (O x)) (f g : κ → ι → V)
    (hfg : ∀ R i, f R i - g R i ∈ LinearMap.range (P R)) (c c' : κ → ι → ℂ) (u u' : V)
    (hu : ∀ R, P R u = P R (expand (c R) (g R)))
    (hu' : ∀ R, P R u' = P R (expand (c' R) (g R))) :
    inner ℂ (reconstruct c f g u) (O (reconstruct c' f g u')) =
      inner ℂ u (O u') + ∑ R, correction (O ∘ₗ P R) (c R) (c' R) (f R) (g R) := by
  have hD := fun R => fixed hP R (hfg R) (c R)
  have hD' := fun R => fixed hP R (hfg R) (c' R)
  have key : ∀ R, inner ℂ u (O (expand (c' R) (fun i => f R i - g R i))) +
      (inner ℂ (expand (c R) (fun i => f R i - g R i)) (O u') +
        ∑ S, inner ℂ (expand (c R) (fun i => f R i - g R i))
          (O (expand (c' S) (fun i => f S i - g S i)))) =
      correction (O ∘ₗ P R) (c R) (c' R) (f R) (g R) := by
    intro R
    -- two-centre terms vanish because the spheres are orthogonal
    rw [Finset.sum_eq_single R
      (fun S _ hS => by
        rw [← hD R, ← hD' S, hP.symmetric, ← hO R, hP.disjoint R S hS.symm, map_zero,
          inner_zero_right])
      (fun h => absurd (Finset.mem_univ R) h)]
    rw [correction_eq, expand_split (c R) (f R) (g R), expand_split (c' R) (f R) (g R)]
    exact one_center (P R) O (hP.symmetric R) (hO R) (hD R) (hD' R) (hu R) (hu' R)
  rw [← Finset.sum_congr rfl fun R _ => key R]
  unfold reconstruct
  rw [inner_add_left, sum_inner, map_add, map_sum]
  simp only [inner_add_right, inner_sum, Finset.sum_add_distrib]
  ring

/-- The tensor of diagonal matrix elements of the operators `T a b`, summed over orbitals `ψ n` with
spin weights `s n`. -/
def hyperfine (s : ν → ℝ) (T : Fin 3 → Fin 3 → V →ₗ[ℂ] V) (ψ : ν → V) :
    Matrix (Fin 3) (Fin 3) ℂ :=
  Matrix.of fun a b => ∑ n, (s n : ℂ) * inner ℂ (ψ n) (T a b (ψ n))

/-- The on-site spin-density matrix at site `R` in the partial-wave basis. -/
def spinDensity (s : ν → ℝ) (c : ν → κ → ι → ℂ) (R : κ) (i j : ι) : ℂ :=
  ∑ n, (s n : ℂ) * (conj (c n R i) * c n R j)

/-- If every `T a b` commutes with the sphere projections, partial waves differ only inside their
sphere, and the smooth orbitals are fully expanded there, then the hyperfine tensor of the
reconstructed orbitals is that of the smooth orbitals plus on-site terms weighted by the
spin-density matrix of each site. -/
theorem hyperfine_reconstruction {P : κ → V →ₗ[ℂ] V} (hP : IsAugmentation P)
    (T : Fin 3 → Fin 3 → V →ₗ[ℂ] V) (hT : ∀ a b R x, T a b (P R x) = P R (T a b x))
    (f g : κ → ι → V) (hfg : ∀ R i, f R i - g R i ∈ LinearMap.range (P R))
    (s : ν → ℝ) (c : ν → κ → ι → ℂ) (u : ν → V)
    (hu : ∀ n R, P R (u n) = P R (expand (c n R) (g R))) (a b : Fin 3) :
    hyperfine s T (fun n => reconstruct (c n) f g (u n)) a b = hyperfine s T u a b +
      ∑ R, ∑ i, ∑ j, spinDensity s c R i j *
        (inner ℂ (f R i) (T a b (P R (f R j))) - inner ℂ (g R i) (T a b (P R (g R j)))) := by
  have h := fun n => matrix_element_reconstruction hP (T a b) (hT a b) f g hfg
    (c n) (c n) (u n) (u n) (hu n) (hu n)
  simp only [hyperfine, Matrix.of_apply, h, mul_add, Finset.sum_add_distrib]
  congr 1
  simp only [correction, spinDensity, Finset.mul_sum, Finset.sum_mul, LinearMap.comp_apply]
  -- move the orbital sum inside the site and partial-wave sums
  refine Finset.sum_comm.trans (Finset.sum_congr rfl fun R _ => ?_)
  refine Finset.sum_comm.trans (Finset.sum_congr rfl fun i _ => ?_)
  refine Finset.sum_comm.trans (Finset.sum_congr rfl fun j _ => ?_)
  refine Finset.sum_congr rfl fun n _ => ?_
  ring

/-- Multiplication by the function `d` on a space of three grid points. -/
def diagOp (d : Fin 3 → ℂ) : EuclideanSpace ℂ (Fin 3) →ₗ[ℂ] EuclideanSpace ℂ (Fin 3) where
  toFun x := WithLp.toLp 2 (fun k => d k * x k)
  map_add' x y := by ext k; simp [mul_add]
  map_smul' a x := by ext k; simp [mul_left_comm]

/-- Two one-point spheres on a grid of three points. -/
def gridSphere (R : Fin 2) : EuclideanSpace ℂ (Fin 3) →ₗ[ℂ] EuclideanSpace ℂ (Fin 3) :=
  diagOp ((![![1, 0, 0], ![0, 1, 0]] : Fin 2 → Fin 3 → ℂ) R)

/-- The constant wave on the grid of three points. -/
def flat : EuclideanSpace ℂ (Fin 3) := WithLp.toLp 2 (fun _ => 1)

/-- The grid spheres, the multiplication operator `(1, 2, 3)`, the smooth partial wave `flat`
and the all-electron one `flat + P flat` meet the hypotheses of the reconstruction. -/
theorem reconstruction_witness :
    IsAugmentation gridSphere ∧
    (∀ R x, diagOp ![1, 2, 3] (gridSphere R x) = gridSphere R (diagOp ![1, 2, 3] x)) ∧
    (∀ R, (flat + gridSphere R flat) - flat ∈ LinearMap.range (gridSphere R)) ∧
    (∀ R, gridSphere R flat =
      gridSphere R (expand (fun _ : Unit => (1 : ℂ)) (fun _ => flat))) := by
  refine ⟨⟨?_, ?_, ?_⟩, ?_, ?_, ?_⟩
  · intro R x
    ext k
    fin_cases R <;> fin_cases k <;> simp [gridSphere, diagOp]
  · intro R x y
    fin_cases R <;> simp [gridSphere, diagOp, PiLp.inner_apply, Fin.sum_univ_succ]
  · intro R S h x
    ext k
    fin_cases R <;> fin_cases S <;> fin_cases k <;> simp_all [gridSphere, diagOp]
  · intro R x
    ext k
    simp only [gridSphere, diagOp, LinearMap.coe_mk, AddHom.coe_mk]
    ring
  · intro R
    exact ⟨flat, (add_sub_cancel_left _ _).symm⟩
  · intro R
    simp [expand]

end

end AugmentedWaveHyperfine
```

```lean
#print axioms AugmentedWaveHyperfine.localized_reconstruction
#print axioms AugmentedWaveHyperfine.localized_all_electron
#print axioms AugmentedWaveHyperfine.matrix_element_reconstruction
#print axioms AugmentedWaveHyperfine.hyperfine_reconstruction
```

```
'AugmentedWaveHyperfine.localized_reconstruction' depends on axioms: [propext, Classical.choice, Quot.sound]
'AugmentedWaveHyperfine.localized_all_electron' depends on axioms: [propext, Classical.choice, Quot.sound]
'AugmentedWaveHyperfine.matrix_element_reconstruction' depends on axioms: [propext, Classical.choice, Quot.sound]
'AugmentedWaveHyperfine.hyperfine_reconstruction' depends on axioms: [propext, Classical.choice, Quot.sound]
```

### How the proof follows the algebra

`inner_expand` pulls both sums out of the inner product, and `correction_eq` identifies the correction as ⟨F, OF′⟩ − ⟨G, OG′⟩. `reconstruction_defect` substitutes F = G + d, expands by linearity and lets `ring` collect the terms. In `localized_reconstruction`, `h0` is Pr = 0, while `h1` and `h2` remove the two defect terms.

For many spheres, `fixed` shows P_R d_R = d_R: a combination of vectors in the range of a projection stays there. `one_center` carries out the two moves into the sphere, as its `h1` and `h2`. In the main theorem, `key` is the bracket for one R; `Finset.sum_eq_single` reduces the sum over S to S = R, using orthogonality of the spheres for the rest. The tensor theorem applies this to each orbital, and repeated `Finset.sum_comm` moves the orbital sum inside to form `spinDensity`.

`reconstruction_witness` meets the hypotheses on a three-point grid, with one-point spheres at the first two points, O = diag(1, 2, 3), u = (1, 1, 1) and all coefficients equal to 1. There v = (2, 2, 1), and the formula reads 15 = 6 + 3 + 6. Divided by the squared norms 9 and 3, the expectation values are 5/3 for v and 2 for u.

### A form in place of the operator, and the overlap

The operator could also be modelled as a sesquilinear form B with B(P_R x, y) = B(x, P_R y). The same steps go through, and the contact term B(φ, ψ) = conj(φ(0)) ψ(0) would then be admissible on functions continuous near the nucleus, without smearing the delta function. The formula would contain B(f_Ri, P_R f_Rj) where it now has ⟨f_Ri, O P_R f_Rj⟩.

Setting O to the identity, which commutes with every projection, gives the overlap of two reconstructed waves:

⟨v, v′⟩ = ⟨u, u′⟩ + Σ_R Σ_ij conj(c_Ri) c′_Rj (⟨f_Ri, P_R f_Rj⟩ − ⟨g_Ri, P_R g_Rj⟩).

Smooth waves therefore need a modified overlap if the reconstructed ones are to be orthonormal, unless these corrections happen to vanish.
